import Mathlib

/-!
# Countercurrent removal of carbon dioxide from water through a membrane

Water with dissolved carbon dioxide and initially clean air flow in opposite directions along a membrane with gas-filled pores. The state is steady, both streams are in plug flow, no reaction occurs, and flows and coefficients are constant.

At one position, c1 and g1 are the concentrations in water and air, and eta is the equilibrium ratio of gas to water concentration. The transfer coefficients of water layer, pores and gas layer are kl, km and kw; Kov is the overall coefficient referred to the water, and J the flux per area from water to air.

For the whole module, s is eta times air flow over water flow, n is Kov times membrane area over water flow, and z is the fraction of the area the water has passed. The water concentration divided by its inlet value is y, with outlet value r; w is the air concentration divided by eta times the water's inlet concentration.
-/

open Real

namespace CountercurrentRemovalOfCarbonDioxideFrom

/-- If the flux J given by the overall coefficient crosses the water layer and the pores, with equilibrium where water and gas meet, the concentration difference left across the gas layer drives the same flux J. -/
theorem gas_layer_flux_eq_overall_flux (kl km kw eta c1 g1 Kov J : ℝ) (hkl : 0 < kl) (hkm : 0 < km) (hkw : 0 < kw)
    (heta : 0 < eta) (hc1 : 0 < c1) (hg1 : 0 < g1)
    (eKov : Kov = 1 / (1 / kl + 1 / (eta * km) + 1 / (eta * kw)))
    (eJ : J = Kov * (c1 - g1 / eta)) :
    kw * (eta * (c1 - J / kl) - J / km - g1) = J := by
  subst eJ eKov
  field_simp
  ring

/-- The stated concentration profile of the water satisfies the water balance: its derivative with respect to z is −n times the driving force y − w. -/
theorem water_profile_satisfies_water_balance (s n z w y : ℝ) (hs : 0 < s) (hn : 0 < n) (hz : 0 < z)
    (hne : s * exp (n * (1 - 1 / s)) - 1 ≠ 0)
    (ew : w = (exp (n * (1 - 1 / s) * (1 - z)) - 1) / (s * exp (n * (1 - 1 / s)) - 1))
    (ey : y = (s * exp (n * (1 - 1 / s) * (1 - z)) - 1) / (s * exp (n * (1 - 1 / s)) - 1)) :
    deriv (fun z ↦ (s * exp (n * (1 - 1 / s) * (1 - z)) - 1) / (s * exp (n * (1 - 1 / s)) - 1)) z = (-n) * (y - w) := by
  subst ey ew
  have hder : HasDerivAt (fun z ↦ (s * exp (n * (1 - 1 / s) * (1 - z)) - 1) / (s * exp (n * (1 - 1 / s)) - 1)) _ z :=
    (((((hasDerivAt_id' _).const_sub 1).const_mul (n * (1 - 1 / s))).exp.const_mul s).sub_const 1).div_const (s * exp (n * (1 - 1 / s)) - 1)
  rw [hder.deriv]
  field_simp
  ring

/-- The stated concentration profile of the air satisfies the air balance for countercurrent flow: its derivative with respect to z is −n/s times the driving force y − w. -/
theorem air_profile_satisfies_countercurrent_air_balance (s n z w y : ℝ) (hs : 0 < s) (hn : 0 < n) (hz : 0 < z)
    (hne : s * exp (n * (1 - 1 / s)) - 1 ≠ 0)
    (ew : w = (exp (n * (1 - 1 / s) * (1 - z)) - 1) / (s * exp (n * (1 - 1 / s)) - 1))
    (ey : y = (s * exp (n * (1 - 1 / s) * (1 - z)) - 1) / (s * exp (n * (1 - 1 / s)) - 1)) :
    deriv (fun z ↦ (exp (n * (1 - 1 / s) * (1 - z)) - 1) / (s * exp (n * (1 - 1 / s)) - 1)) z = (-(n / s)) * (y - w) := by
  subst ey ew
  have hder : HasDerivAt (fun z ↦ (exp (n * (1 - 1 / s) * (1 - z)) - 1) / (s * exp (n * (1 - 1 / s)) - 1)) _ z :=
    ((((hasDerivAt_id' _).const_sub 1).const_mul (n * (1 - 1 / s))).exp.sub_const 1).div_const (s * exp (n * (1 - 1 / s)) - 1)
  rw [hder.deriv]
  field_simp
  ring

/-- At the water inlet, z = 0, the water profile equals 1, so the water has its inlet concentration there. -/
theorem water_profile_at_water_inlet_eq_one (s n : ℝ) (hs : 0 < s) (hn : 0 < n) (hne : s * exp (n * (1 - 1 / s)) - 1 ≠ 0) :
    (s * exp (n * (1 - 1 / s) * (1 - 0)) - 1) / (s * exp (n * (1 - 1 / s)) - 1) = 1 := by
  grind

/-- At z = 1, where the air enters, the air profile is zero, so the entering air contains no carbon dioxide. -/
theorem air_profile_at_air_inlet_eq_zero (s n : ℝ) (hs : 0 < s) (hn : 0 < n) (hne : s * exp (n * (1 - 1 / s)) - 1 ≠ 0) :
    (exp (n * (1 - 1 / s) * (1 - 1)) - 1) / (s * exp (n * (1 - 1 / s)) - 1) = 0 := by
  norm_num

/-- At the water outlet, z = 1, the water profile equals the outlet ratio r = (s − 1)/(s·exp(n(1 − 1/s)) − 1). -/
theorem water_profile_at_outlet_eq_outlet_ratio (s n r : ℝ) (hs : 0 < s) (hn : 0 < n) (hne : s * exp (n * (1 - 1 / s)) - 1 ≠ 0)
    (er : r = (s - 1) / (s * exp (n * (1 - 1 / s)) - 1)) :
    (s * exp (n * (1 - 1 / s) * (1 - 1)) - 1) / (s * exp (n * (1 - 1 / s)) - 1) = r := by
  subst er
  norm_num

end CountercurrentRemovalOfCarbonDioxideFrom
